import Mathlib

/-!
# Overlay residual after per-field linear correction on a warped GaN-on-silicon wafer

A stress change in a GaN film warps a silicon wafer, a thin elastic plate of thickness tt and plate modulus Mm. The film force per unit length changes by ff (tension positive). Force and moment balance, taken as premises, give the mid-plane strain e0s and the free wafer's curvature curv = w″. The height change towards the film at position x is w(x) = kk·x²/2 − WW·sin(qq·x + ph), a bow plus a ripple. A frictionless chuck flattens the wafer, leaving the in-plane displacement −(tt/6)·w′.

In each exposure field (scaled coordinate −1≤ξ≤1), a stepper subtracts a least-squares offset and slope. Here s is qq times the field's half-width; J0, J1, J2 are the spherical Bessel functions j₀(s), j₁(s), j₂(s). Es and Os are the mean-square residuals of cos(sξ) and sin(sξ), with closed forms taken as given. Rs is the phase-averaged surviving fraction of the displacement ripple's variance.
-/

open Real

namespace OverlayResidualAfterPerFieldLinear

/-- With curv = 6·ff/(Mm·tt²) and e0s = −ff/(Mm·tt), the mid-plane strain is −tt/6 times the curvature. The film force and the modulus cancel. -/
theorem midplane_strain_from_curvature (tt Mm ff curv e0s : ℝ) (htt : 0 < tt) (hMm : 0 < Mm)
    (ecurv : curv = 6 * ff / (Mm * tt ^ 2)) (ee0s : e0s = (-ff) / (Mm * tt)) :
    e0s = (-tt) * curv / 6 := by
  subst ee0s ecurv
  field_simp

/-- On the film-side surface of the free wafer, the mid-plane strain and the bending strain −tt·curv/2 add up to −(2/3)·tt·curv. -/
theorem free_wafer_surface_strain_from_curvature (tt Mm ff curv e0s : ℝ) (htt : 0 < tt) (hMm : 0 < Mm)
    (ecurv : curv = 6 * ff / (Mm * tt ^ 2)) (ee0s : e0s = (-ff) / (Mm * tt)) :
    e0s - tt * curv / 2 = (-2) * tt * curv / 3 := by
  subst ee0s ecurv
  field_simp
  ring

/-- For a height change made of a parabolic bow and a sine ripple, the in-plane displacement −(tt/6)·w′ is a straight line of slope −tt·kk/6 plus a cosine ripple of amplitude tt·qq·WW/6. -/
theorem displacement_is_linear_term_plus_cosine_ripple (tt qq WW kk ph x : ℝ) (htt : 0 < tt) (hqq : 0 < qq) (hWW : 0 < WW) (hkk : 0 < kk) :
    (-tt) / 6 * deriv (fun x ↦ kk * x ^ 2 / 2 - WW * sin (qq * x + ph)) x = (-tt) * kk * x / 6 + tt * qq * WW / 6 * cos (qq * x + ph) := by
  have hder : HasDerivAt (fun x ↦ kk * x ^ 2 / 2 - WW * sin (qq * x + ph)) _ x :=
    ((((hasDerivAt_id' _).fun_pow 2).const_mul kk).div_const 2).fun_sub ((((hasDerivAt_id' _).const_mul qq).add_const ph).sin.const_mul WW)
  rw [hder.deriv]
  ring

/-- The mean-square residuals Es and Os of the even and odd parts of the ripple add up to the surviving fraction Rs = 1 − j₀² − 3j₁². -/
theorem even_and_odd_residuals_sum_to_surviving_fraction (s J0 Es J1 Os Rs : ℝ) (hs : 0 < s) (eJ0 : J0 = sin s / s)
    (eEs : Es = (1 + sin (2 * s) / (2 * s)) / 2 - J0 ^ 2)
    (eJ1 : J1 = sin s / s ^ 2 - cos s / s)
    (eOs : Os = (1 - sin (2 * s) / (2 * s)) / 2 - 3 * J1 ^ 2)
    (eRs : Rs = 1 - J0 ^ 2 - 3 * J1 ^ 2) :
    Es + Os = Rs := by
  subst eRs eOs eJ1 eEs eJ0
  ring

/-- For s > 0, the derivative of j₀(s) = sin(s)/s with respect to s is −j₁(s). -/
theorem deriv_j0_eq_neg_j1 (s J1 : ℝ) (hs : 0 < s) (eJ1 : J1 = sin s / s ^ 2 - cos s / s) :
    deriv (fun s ↦ sin s / s) s = -J1 := by
  subst eJ1
  have hder : HasDerivAt (fun s ↦ sin s / s) _ s :=
    (hasDerivAt_id' _).sin.fun_div (hasDerivAt_id' _) (by positivity)
  rw [hder.deriv]
  field_simp
  ring

/-- For s > 0, the derivative of j₁(s) = sin(s)/s² − cos(s)/s with respect to s is j₀(s) − 2j₁(s)/s. -/
theorem deriv_j1_eq_j0_sub_two_j1_div_s (s J0 J1 : ℝ) (hs : 0 < s) (eJ0 : J0 = sin s / s) (eJ1 : J1 = sin s / s ^ 2 - cos s / s) :
    deriv (fun s ↦ sin s / s ^ 2 - cos s / s) s = J0 - 2 * J1 / s := by
  subst eJ1 eJ0
  have hder : HasDerivAt (fun s ↦ sin s / s ^ 2 - cos s / s) _ s :=
    ((hasDerivAt_id' _).sin.fun_div ((hasDerivAt_id' _).fun_pow 2) (by positivity)).fun_sub ((hasDerivAt_id' _).cos.fun_div (hasDerivAt_id' _) (by positivity))
  rw [hder.deriv]
  field_simp
  ring

/-- For s > 0, the derivative of the surviving variance fraction 1 − j₀² − 3j₁² with respect to s is 4·j₁·j₂, where j₂ = 3j₁/s − j₀. -/
theorem deriv_surviving_fraction_eq_four_j1_j2 (s J1 J0 J2 : ℝ) (hs : 0 < s) (eJ1 : J1 = sin s / s ^ 2 - cos s / s)
    (eJ0 : J0 = sin s / s) (eJ2 : J2 = 3 * J1 / s - J0) :
    deriv (fun s ↦ 1 - (sin s / s) ^ 2 - 3 * (sin s / s ^ 2 - cos s / s) ^ 2) s = 4 * J1 * J2 := by
  subst eJ2 eJ0 eJ1
  have hder : HasDerivAt (fun s ↦ 1 - (sin s / s) ^ 2 - 3 * (sin s / s ^ 2 - cos s / s) ^ 2) _ s :=
    ((((hasDerivAt_id' _).sin.fun_div (hasDerivAt_id' _) (by positivity)).fun_pow 2).const_sub 1).fun_sub (((((hasDerivAt_id' _).sin.fun_div ((hasDerivAt_id' _).fun_pow 2) (by positivity)).fun_sub ((hasDerivAt_id' _).cos.fun_div (hasDerivAt_id' _) (by positivity))).fun_pow 2).const_mul 3)
  rw [hder.deriv]
  grind

end OverlayResidualAfterPerFieldLinear
